import Mathlib

/-!
# Bixon–Jortner model: line intensities and the decay exponent at the recurrence time

A bright level at zero energy is coupled with equal strength v > 0 to every level of an infinite ladder of dark levels with spacing ep > 0. Gs = 2πv²/ep is an energy width. Starting in the bright level, the population decays at the rate Gs/ħ until the recurrence time 2πħ/ep.

The symbol x is an energy measured from the bright level, here taken positive. The intensity of a line is the weight of the bright level in the corresponding eigenstate. For an eigenstate of energy x, normalisation and the eigenvalue condition give the reciprocal intensity 1 + (πv/ep)²(1 + (2x/Gs)²). The symbol ws denotes the Lorentzian envelope v²/(x² + v² + Gs²/4) at x. The reciprocal intensity, the decay rate and the recurrence time are taken as given; the theorems prove algebraic identities for them.
-/

open Real

namespace BixonJortnerModelLineIntensitiesAnd

/-- For a positive energy x, the line intensity expression 1/(1 + (πv/ep)²(1 + (2x/Gs)²)) equals the Lorentzian envelope ws = v²/(x² + v² + Gs²/4). -/
theorem line_intensity_eq_lorentzian (x v ep Gs ws : ℝ) (hx : 0 < x) (hv : 0 < v) (hep : 0 < ep)
    (eGs : Gs = 2 * π * v ^ 2 / ep) (ews : ws = v ^ 2 / (x ^ 2 + v ^ 2 + Gs ^ 2 / 4)) :
    1 / (1 + (π * v / ep) ^ 2 * (1 + (2 * x / Gs) ^ 2)) = ws := by
  subst ews eGs
  field_simp
  ring

/-- The product of the decay rate and the recurrence time, which is Gs·2π/ep with ħ cancelled, equals (2πv/ep)². -/
theorem decay_rate_mul_recurrence_time_eq_sq (v ep Gs : ℝ) (hv : 0 < v) (hep : 0 < ep) (eGs : Gs = 2 * π * v ^ 2 / ep) :
    Gs * 2 * π / ep = (2 * π * v / ep) ^ 2 := by
  subst eGs
  ring

end BixonJortnerModelLineIntensitiesAnd
